import Mathlib

/-!
# Aspect ratio of a pillar capacitor inferred from capacitance data

A cylindrical capacitor stud of diameter dv carries a linear, charge-free dielectric of equivalent oxide thickness t (absolute reference permittivity ev), surrounded by a plate. Conductors are perfect and the sidewall field radial. The dielectric's mean diameter, weighted by inverse permittivity, is a = dv+lv; a coaxial surface has diameter a+x. Neglecting a second-order correction, a pillar of height Lv has capacitance π·ev·(dv+lv)·Lv/t + Cv, with Cv height-independent. At fixed sidewall capacitance, the aspect ratio (height/diameter) is proportional to 1/(dv·(dv+lv)).

Capacitance differences between two heights are fitted by the line sv·(dv+lv), at diameters with mean db. Thus t is proportional to (height difference)/sv, and lv = (mean capacitance difference)/sv − db. The errors, each scaled by z, are gv (relative, meter gain), hv (relative, height difference), bv (diameter offset), es (random, slope) and em (random, mean capacitance difference).
-/

open Real

namespace AspectRatioOfAPillarCapacitor

/-- For positive a and x, the inverse diameter 1/(a+x) equals its first-order expansion 1/a − x/a² plus the exact remainder x²/(a²(a+x)). -/
theorem inverse_diameter_expansion_with_remainder (x a : ℝ) (hx : 0 < x) (ha : 0 < a) :
    1 / (a + x) = 1 / a - x / a ^ 2 + x ^ 2 / (a ^ 2 * (a + x)) := by
  field_simp
  ring

/-- The apparent thickness that the thin-dielectric formula gives for one pillar, π·ev·dv·Lv divided by the pillar's capacitance, equals t/(1 + lv/dv + Cv·t/(π·ev·dv·Lv)). -/
theorem apparent_thickness_from_single_pillar (t dv lv Lv Cv ev : ℝ) (ht : 0 < t) (hdv : 0 < dv) (hlv : 0 < lv) (hLv : 0 < Lv)
    (hCv : 0 < Cv) (hev : 0 < ev) :
    π * ev * dv * Lv / (π * ev * (dv + lv) * Lv / t + Cv) = t / (1 + lv / dv + Cv * t / (π * ev * dv * Lv)) := by
  field_simp

/-- The ratio of the inferred to the true equivalent oxide thickness has derivative hv − gv − es/sv with respect to z at z = 0. This is the first-order relative error due to the errors in height difference, gain and slope. -/
theorem first_order_relative_error_of_equivalent_thickness (sv gv hv es : ℝ) (hsv : 0 < sv) (hne : (1 + 0 * gv) * (sv + 0 * es) ≠ 0) :
    deriv (fun z ↦ (1 + z * hv) * sv / ((1 + z * gv) * (sv + z * es))) 0 = hv - gv - es / sv := by
  have hder : HasDerivAt (fun z ↦ (1 + z * hv) * sv / ((1 + z * gv) * (sv + z * es))) _ 0 :=
    ((((hasDerivAt_id' _).mul_const hv).const_add 1).mul_const sv).fun_div ((((hasDerivAt_id' _).mul_const gv).const_add 1).fun_mul (((hasDerivAt_id' _).mul_const es).const_add sv)) (by positivity)
  rw [hder.deriv]
  grind

/-- With errors in the mean capacitance difference, the slope and the stated diameters, the inferred diameter excess lv has the first-order error (db+lv)·(em/(sv·(db+lv)) − es/sv) − bv, its derivative with respect to z at z = 0. -/
theorem first_order_error_of_diameter_excess (lv sv db bv em es : ℝ) (hlv : 0 < lv) (hsv : 0 < sv) (hdb : 0 < db)
    (hne : sv + 0 * es ≠ 0) :
    deriv (fun z ↦ (sv * (db + lv) + z * em) / (sv + z * es) - db - z * bv) 0 = (db + lv) * (em / (sv * (db + lv)) - es / sv) - bv := by
  have hder : HasDerivAt (fun z ↦ (sv * (db + lv) + z * em) / (sv + z * es) - db - z * bv) _ 0 :=
    (((((hasDerivAt_id' _).mul_const em).const_add (sv * (db + lv))).fun_div (((hasDerivAt_id' _).mul_const es).const_add sv) (by positivity)).sub_const db).fun_sub ((hasDerivAt_id' _).mul_const bv)
  rw [hder.deriv]
  field_simp
  ring

/-- The factor 1/(dv·(dv+lv)), to which the required aspect ratio is proportional, has logarithmic slope −2 + lv/(dv+lv) with respect to the stud diameter dv. -/
theorem logarithmic_slope_of_aspect_ratio (dv lv : ℝ) (hdv : 0 < dv) (hlv : 0 < lv) :
    dv * deriv (fun dv ↦ log (1 / (dv * (dv + lv)))) dv = (-2) + lv / (dv + lv) := by
  have hder : HasDerivAt (fun dv ↦ log (1 / (dv * (dv + lv)))) _ dv :=
    ((hasDerivAt_const _ 1).fun_div ((hasDerivAt_id' _).fun_mul ((hasDerivAt_id' _).add_const lv)) (by positivity)).log (by positivity)
  rw [hder.deriv]
  field_simp
  ring

/-- The factor 4(dv+lv)/(dv+2·lv), by which halving the stud diameter multiplies the required aspect ratio, has derivative −4·dv/(dv+2·lv)² with respect to the diameter excess lv. -/
theorem derivative_of_halving_ratio_in_diameter_excess (dv lv : ℝ) (hdv : 0 < dv) (hlv : 0 < lv) :
    deriv (fun lv ↦ 4 * (dv + lv) / (dv + 2 * lv)) lv = (-4) * dv / (dv + 2 * lv) ^ 2 := by
  have hder : HasDerivAt (fun lv ↦ 4 * (dv + lv) / (dv + 2 * lv)) _ lv :=
    (((hasDerivAt_id' _).const_add dv).const_mul 4).fun_div (((hasDerivAt_id' _).const_mul 2).const_add dv) (by positivity)
  rw [hder.deriv]
  ring

end AspectRatioOfAPillarCapacitor
